import Mathlib

/-!
# Avalanche onset and the burnout line of a depleted n-type layer

A fully depleted n-type layer lies between the blocking junction (x = 0) and the n/n⁺ interface (x = W). It holds ionised donors of density N and electrons with saturated speed v and current density J, but no holes. q is the elementary charge, eps the permittivity. Avalanche starts at field magnitude Ec; v requires at least the field Fs. The burnout line gives the layer voltage Vline at avalanche onset at x = W against J. Jsat is its largest current density, Jbias that at bias U, and Vstat the avalanche voltage at zero current. For a circuit with constant source voltage, rho and ell are series resistance and inductance, each times area. The current density deviates from its steady value J by d0 at time 0 and dev at time t, with exponential rate s.
-/

open Real

namespace AvalancheOnsetAndTheBurnoutLine

/-- The linear field profile that reaches Ec at the n/n⁺ interface has the gradient required by Gauss's law for donors of density N and electrons of density J/(q v). -/
theorem onset_field_satisfies_gauss_law (x W J v q N eps Ec : ℝ) (hx : 0 < x) (hW : 0 < W) (hJ : 0 < J) (hv : 0 < v) (hq : 0 < q)
    (hN : 0 < N) (heps : 0 < eps) (hEc : 0 < Ec) :
    deriv (fun x ↦ Ec - (J / v - q * N) * (W - x) / eps) x = q / eps * (J / (q * v) - N) := by
  have hder : HasDerivAt (fun x ↦ Ec - (J / v - q * N) * (W - x) / eps) _ x :=
    ((((hasDerivAt_id' _).const_sub W).const_mul (J / v - q * N)).div_const eps).const_sub Ec
  rw [hder.deriv]
  field_simp

/-- At J = 2 q v N, twice the current density at which the electrons compensate the donors, the voltage on the burnout line equals the static avalanche voltage Vstat. -/
theorem burnout_voltage_at_twice_compensation_current_eq_static (W v q N eps Ec Vstat : ℝ) (hW : 0 < W) (hv : 0 < v) (hq : 0 < q) (hN : 0 < N)
    (heps : 0 < eps) (hEc : 0 < Ec) (eVstat : Vstat = Ec * W - q * N * W ^ 2 / (2 * eps)) :
    Ec * W - q * W ^ 2 / (2 * eps) * (2 * q * v * N / (q * v) - N) = Vstat := by
  subst eVstat
  field_simp
  ring

/-- The onset current density Jbias equals 2 q v N plus a term proportional to the difference between the static avalanche voltage Vstat and the bias U. -/
theorem onset_current_from_static_voltage (W v q N eps Ec U Jbias Vstat : ℝ) (hW : 0 < W) (hv : 0 < v) (hq : 0 < q) (hN : 0 < N)
    (heps : 0 < eps) (hEc : 0 < Ec) (hU : 0 < U)
    (eJbias : Jbias = q * v * N + 2 * eps * v / W ^ 2 * (Ec * W - U))
    (eVstat : Vstat = Ec * W - q * N * W ^ 2 / (2 * eps)) :
    Jbias = 2 * q * v * N + 2 * eps * v / W ^ 2 * (Vstat - U) := by
  subst eVstat eJbias
  field_simp
  ring

/-- A current deviation that varies as exp(s t), with s = (W²/(2 eps v) − rho)/ell, satisfies the circuit equation for deviations from a steady current when the layer voltage follows the burnout line. -/
theorem exponential_deviation_satisfies_loop_equation (W J v q N eps Ec t ell rho d0 Vline s dev : ℝ) (hW : 0 < W) (hJ : 0 < J) (hv : 0 < v)
    (hq : 0 < q) (hN : 0 < N) (heps : 0 < eps) (hEc : 0 < Ec) (ht : 0 < t) (hell : 0 < ell)
    (hrho : 0 < rho) (hd0 : 0 < d0)
    (eVline : Vline = Ec * W - q * W ^ 2 / (2 * eps) * (J / (q * v) - N))
    (es : s = (W ^ 2 / (2 * eps * v) - rho) / ell) (edev : dev = d0 * exp (s * t)) :
    ell * deriv (fun t ↦ d0 * exp ((W ^ 2 / (2 * eps * v) - rho) / ell * t)) t = (-rho) * dev - (Ec * W - q * W ^ 2 / (2 * eps) * ((J + dev) / (q * v) - N) - Vline) := by
  subst edev es eVline
  have hder : HasDerivAt (fun t ↦ d0 * exp ((W ^ 2 / (2 * eps * v) - rho) / ell * t)) _ t :=
    ((hasDerivAt_id' _).const_mul ((W ^ 2 / (2 * eps * v) - rho) / ell)).exp.const_mul d0
  rw [hder.deriv]
  field_simp
  ring

end AvalancheOnsetAndTheBurnoutLine
